import Mathlib

/-!
# Repeated DRAM row-disturbance thresholds: how the slope and intercept of the variance-to-mean line depend on the means

Each activation of a neighbouring row gives a DRAM cell an independent Poisson number of electrons with mean λ. The threshold count N is the activation at which a critical number of electrons, fixed by the written level, has accumulated. There is no other leakage. λ is constant within a repeat but varies between repeats, with the same distribution at two written levels. Oscillating terms from rounding N to an integer are neglected.

At levels 1 and 2, x1 and x2 are the mean of N minus 1/2, and v1 and v2 are its variance minus 1/12. In this model v/x = a + g·x, where g is the variance of 1/λ divided by its squared mean, and a is (1 + g) times the mean of 1/λ. The two levels give the slope g = (v1/x1 − v2/x2)/(x1 − x2) and the intercept a = (x1·v2/x2 − x2·v1/x1)/(x1 − x2).
-/

open Real

namespace RepeatedDramRowDisturbanceThresholdsHow

/-- For positive corrected variances and distinct positive corrected means, the derivative of the slope g with respect to the corrected mean x1, at fixed v1, v2 and x2, is −(v1/x1 + g·x1)/(x1·(x1 − x2)). -/
theorem slope_deriv_wrt_level_one_mean (v1 v2 x1 x2 : ℝ) (hv1 : 0 < v1) (hv2 : 0 < v2) (hx1 : 0 < x1) (hx2 : 0 < x2)
    (hne : x1 - x2 ≠ 0) (hne1 : x1 * (x1 - x2) ≠ 0) :
    deriv (fun x1 ↦ (v1 / x1 - v2 / x2) / (x1 - x2)) x1 = (-(v1 / x1 + x1 * (v1 / x1 - v2 / x2) / (x1 - x2))) / (x1 * (x1 - x2)) := by
  have hder : HasDerivAt (fun x1 ↦ (v1 / x1 - v2 / x2) / (x1 - x2)) _ x1 :=
    (((hasDerivAt_const _ v1).fun_div (hasDerivAt_id' _) (by positivity)).sub_const (v2 / x2)).fun_div ((hasDerivAt_id' _).sub_const x2) hne
  rw [hder.deriv]
  field_simp
  ring

/-- For positive corrected variances and distinct positive corrected means, the derivative of the intercept a with respect to the corrected mean x2, at fixed v1, v2 and x1, is −x1·(v2/x2 + g·x2)/(x2·(x1 − x2)), where g is the slope. -/
theorem intercept_deriv_wrt_level_two_mean (v1 v2 x1 x2 : ℝ) (hv1 : 0 < v1) (hv2 : 0 < v2) (hx1 : 0 < x1) (hx2 : 0 < x2)
    (hne : x1 - x2 ≠ 0) (hne1 : x2 * (x1 - x2) ≠ 0) :
    deriv (fun x2 ↦ (x1 * v2 / x2 - x2 * v1 / x1) / (x1 - x2)) x2 = (-x1) * (v2 / x2 + x2 * (v1 / x1 - v2 / x2) / (x1 - x2)) / (x2 * (x1 - x2)) := by
  have hder : HasDerivAt (fun x2 ↦ (x1 * v2 / x2 - x2 * v1 / x1) / (x1 - x2)) _ x2 :=
    (((hasDerivAt_const _ (x1 * v2)).fun_div (hasDerivAt_id' _) (by positivity)).fun_sub (((hasDerivAt_id' _).mul_const v1).div_const x1)).fun_div ((hasDerivAt_id' _).const_sub x1) hne
  rw [hder.deriv]
  field_simp
  ring

end RepeatedDramRowDisturbanceThresholdsHow
